import Mathlib

/-!
# Curvature of a thermally mismatched bilayer as a function of layer thickness

A layer bonded to a plate bends under mismatch strain dE (layer minus plate expansion coefficient, times temperature change). Both are isotropic and linearly elastic, with small deformations and no external load. At in-plane position xx, yy and height zz above the stack's midplane, the in-plane strain is es+kk·zz, with midplane strain es and curvature kk. The plate thickness is t2, the layer thickness mr·t2. The dimensionless curvature kk·t2/dE is feq for equal biaxial moduli. For layer-to-plate modulus ratio n it is Timoshenko's 6n·mr(1+mr)/Q, with Q = 1+4n·mr+6n·mr²+4n·mr³+n²·mr⁴. Its peak value fpk occurs where n·mr²(3+2mr) = 1. Kb and Gs are the bulk and shear moduli, lam is Lamé's first parameter, and ezz is the through-thickness elastic strain per unit equibiaxial in-plane elastic strain when the through-thickness stress vanishes.
-/

open Real

namespace CurvatureOfAThermallyMismatchedBilayer

/-- The zz-derivative of the in-plane displacement (es + kk·zz)·xx and the xx-derivative of the deflection −kk(xx² + yy²)/2 sum to zero, so this shear strain vanishes. -/
theorem transverse_shear_strain_vanishes (es kk zz xx yy : ℝ) :
    deriv (fun zz ↦ (es + kk * zz) * xx) zz + deriv (fun xx ↦ (-kk) * (xx ^ 2 + yy ^ 2) / 2) xx = 0 := by
  have hder1 : HasDerivAt (fun zz ↦ (es + kk * zz) * xx) _ zz :=
    (((hasDerivAt_id' _).const_mul kk).const_add es).mul_const xx
  have hder2 : HasDerivAt (fun xx ↦ (-kk) * (xx ^ 2 + yy ^ 2) / 2) _ xx :=
    ((((hasDerivAt_id' _).fun_pow 2).add_const (yy ^ 2)).const_mul (-kk)).div_const 2
  rw [hder1.deriv, hder2.deriv]
  ring

/-- For layer thickness h₁ = mr·t2, the equal-modulus curvature 6·dE·h₁·t2/(h₁ + t2)³ equals dE·feq/t2, where feq = 6mr/(1 + mr)³. -/
theorem equal_moduli_curvature_in_terms_of_thickness_ratio (t2 dE mr feq : ℝ) (ht2 : 0 < t2) (hdE : 0 < dE) (hmr : 0 < mr)
    (efeq : feq = 6 * mr / (1 + mr) ^ 3) :
    6 * dE * (mr * t2) * t2 / (mr * t2 + t2) ^ 3 = dE * feq / t2 := by
  subst efeq
  field_simp
  ring

/-- The derivative of the dimensionless equal-modulus curvature 6mr/(1 + mr)³ with respect to the thickness ratio mr is 6(1 − 2mr)/(1 + mr)⁴. -/
theorem derivative_of_equal_moduli_curvature (mr : ℝ) (hmr : 0 < mr) :
    deriv (fun mr ↦ 6 * mr / (1 + mr) ^ 3) mr = 6 * (1 - 2 * mr) / (1 + mr) ^ 4 := by
  have hder : HasDerivAt (fun mr ↦ 6 * mr / (1 + mr) ^ 3) _ mr :=
    ((hasDerivAt_id' _).const_mul 6).fun_div (((hasDerivAt_id' _).const_add 1).fun_pow 3) (by positivity)
  rw [hder.deriv]
  field_simp
  ring

/-- For equal moduli, the dimensionless curvature at equal thicknesses, 3/4, minus its value feq at thickness ratio mr is 3(mr − 1)(mr² + 4mr − 1)/(4(1 + mr)³). -/
theorem curvature_difference_from_equal_thickness_factorises (mr feq : ℝ) (hmr : 0 < mr) (efeq : feq = 6 * mr / (1 + mr) ^ 3) :
    3 / 4 - feq = 3 * (mr - 1) * (mr ^ 2 + 4 * mr - 1) / (4 * (1 + mr) ^ 3) := by
  subst efeq
  field_simp
  ring

/-- For modulus ratio n = 1, the denominator Q of Timoshenko's formula equals (1 + mr)⁴. -/
theorem timoshenko_denominator_at_equal_moduli (mr : ℝ) (hmr : 0 < mr) :
    1 + 4 * 1 * mr + 6 * 1 * mr ^ 2 + 4 * 1 * mr ^ 3 + 1 ^ 2 * mr ^ 4 = (1 + mr) ^ 4 := by
  ring

/-- For modulus ratio n = 1, Timoshenko's dimensionless curvature reduces to feq = 6mr/(1 + mr)³. -/
theorem timoshenko_curvature_at_equal_moduli (mr feq : ℝ) (hmr : 0 < mr) (efeq : feq = 6 * mr / (1 + mr) ^ 3) :
    6 * 1 * mr * (1 + mr) / (1 + 4 * 1 * mr + 6 * 1 * mr ^ 2 + 4 * 1 * mr ^ 3 + 1 ^ 2 * mr ^ 4) = feq := by
  subst efeq
  field_simp
  ring

/-- When the modulus ratio and the thickness ratio are related by n = 1/(mr²(3 + 2mr)), Timoshenko's dimensionless curvature equals fpk = (3 + 2mr)/(2(1 + mr)²). -/
theorem timoshenko_curvature_under_peak_condition (mr fpk : ℝ) (hmr : 0 < mr) (efpk : fpk = (3 + 2 * mr) / (2 * (1 + mr) ^ 2)) :
    6 * (1 / (mr ^ 2 * (3 + 2 * mr))) * mr * (1 + mr) / (1 + 4 * (1 / (mr ^ 2 * (3 + 2 * mr))) * mr + 6 * (1 / (mr ^ 2 * (3 + 2 * mr))) * mr ^ 2 + 4 * (1 / (mr ^ 2 * (3 + 2 * mr))) * mr ^ 3 + (1 / (mr ^ 2 * (3 + 2 * mr))) ^ 2 * mr ^ 4) = fpk := by
  subst efpk
  field_simp
  ring

/-- With lam = Kb − 2Gs/3 and ezz = −2lam/(lam + 2Gs), the in-plane stress per unit equibiaxial strain, lam(2 + ezz) + 2Gs, equals 18·Kb·Gs/(3Kb + 4Gs). -/
theorem biaxial_modulus_from_bulk_and_shear_moduli (Kb Gs lam ezz : ℝ) (hKb : 0 < Kb) (hGs : 0 < Gs) (hne : lam + 2 * Gs ≠ 0)
    (elam : lam = Kb - 2 * Gs / 3) (eezz : ezz = (-2) * lam / (lam + 2 * Gs)) :
    lam * (2 + ezz) + 2 * Gs = 18 * Kb * Gs / (3 * Kb + 4 * Gs) := by
  subst eezz elam
  grind

end CurvatureOfAThermallyMismatchedBilayer
